import Mathlib

/-!
# Adhesion of two solids in water: an exponential interaction law and the work of adhesion

Two rigid, smooth solids adhere in water. For parallel planes of these solids at separation x, the interaction energy per area is modelled as U(x) = w·[exp(−2(x − D0)/lam) − 2·exp(−(x − D0)/lam)]. Here D0 is the contact separation, w the work of adhesion in water per area, and lam the decay length of the attractive term; all three are positive.

The work of adhesion is also expressed through surface energies. For solids 1 and 2, a1 and a2 are the solid–gas energies per area, b1 and b2 the solid–water energies per area, and q1 and q2 the contact angles of water. The surface tension of water is g. The energy per area of the joint, a12, is taken to be the same in gas and in water. Young's equation is assumed for each solid.
-/

open Real

namespace AdhesionOfTwoSolidsInWater

/-- At the contact separation D0, the interaction energy per area of the two planes is −w. -/
theorem interaction_energy_at_contact (w lam D0 : ℝ) (hw : 0 < w) (hlam : 0 < lam) (hD0 : 0 < D0) :
    w * (exp ((-2) * (D0 - D0) / lam) - 2 * exp ((-(D0 - D0)) / lam)) = -w := by
  norm_num

/-- The derivative of the interaction energy per area with respect to the separation is zero at the contact separation D0. -/
theorem interaction_energy_deriv_zero_at_contact (w lam D0 : ℝ) (hw : 0 < w) (hlam : 0 < lam) (hD0 : 0 < D0) :
    deriv (fun x ↦ w * (exp ((-2) * (x - D0) / lam) - 2 * exp ((-(x - D0)) / lam))) D0 = 0 := by
  have hder : HasDerivAt (fun x ↦ w * (exp ((-2) * (x - D0) / lam) - 2 * exp ((-(x - D0)) / lam))) _ D0 :=
    (((((hasDerivAt_id' _).sub_const D0).const_mul (-2)).div_const lam).exp.fun_sub ((((hasDerivAt_id' _).sub_const D0).fun_neg.div_const lam).exp.const_mul 2)).const_mul w
  rw [hder.deriv]
  ring

/-- The work of adhesion in water equals the work of adhesion in gas minus the surface tension of water times the sum of the cosines of the two contact angles. -/
theorem work_of_adhesion_in_water_eq (a1 a2 a12 g q1 q2 b1 b2 : ℝ) (eb1 : b1 = a1 - g * cos q1) (eb2 : b2 = a2 - g * cos q2) :
    b1 + b2 - a12 = a1 + a2 - a12 - g * (cos q1 + cos q2) := by
  subst eb2 eb1
  ring

end AdhesionOfTwoSolidsInWater
